import Mathlib

/-!
# Spin-flip pair energies in the Stoner continuum of a weak itinerant ferromagnet

A weak itinerant ferromagnet is modelled as a bulk electron gas at zero temperature, with Kohn–Sham bands ε↑(k) = s k² and ε↓(k) = s k² + Δ, where s = ħ²/2m. The occupied up and down states fill spheres of radii ku and kd, and their common Fermi level gives Δ = s(ku² − kd²). Moving an electron from the up state k to the down state k + q costs D = Δ + s(q² + 2k·q). In the theorems, q is the magnitude of the wave-vector transfer, cosz is the cosine of the angle between k and q, w is the energy ħω of a driving field, and kapw is the component of k along q at which D = w. The quantities s, ku, kd, q and w are positive.
-/

open Real

namespace SpinFlipPairEnergiesInThe

/-- With a common Fermi level, the pair energy E₋ = Δ + s(q² − 2 ku q), for k on the up Fermi surface pointing against q, equals s((q − ku)² − kd²). -/
theorem antiparallel_pair_energy_completed_square (s ku kd q : ℝ) (hs : 0 < s) (hku : 0 < ku) (hkd : 0 < kd) (hq : 0 < q) :
    s * (ku ^ 2 - kd ^ 2) + s * (q ^ 2 - 2 * ku * q) = s * ((q - ku) ^ 2 - kd ^ 2) := by
  ring

/-- For k on the up Fermi surface, the expression for the pair energy vanishes when cosz = (kd² − ku² − q²)/(2 ku q), the value the law of cosines gives for |k + q| = kd. -/
theorem pair_energy_zero_at_triangle_cosine (s ku kd q cosz : ℝ) (hs : 0 < s) (hku : 0 < ku) (hkd : 0 < kd) (hq : 0 < q)
    (ecosz : cosz = (kd ^ 2 - ku ^ 2 - q ^ 2) / (2 * ku * q)) :
    s * (ku ^ 2 - kd ^ 2) + s * (q ^ 2 + 2 * ku * q * cosz) = 0 := by
  subst ecosz
  field_simp
  ring

/-- At kapw = (w − Δ − s q²)/(2 s q), the down-spin term kd² − (kapw + q)² equals the up-spin term ku² − kapw² minus w/s. These terms, when non-negative, are the squared radii of the discs that the condition D = w cuts from the two Fermi spheres. -/
theorem down_and_up_disc_terms_differ_by_energy_over_s (s ku kd q w kapw : ℝ) (hs : 0 < s) (hku : 0 < ku) (hkd : 0 < kd) (hq : 0 < q)
    (hw : 0 < w) (ekapw : kapw = (w - s * (ku ^ 2 - kd ^ 2) - s * q ^ 2) / (2 * s * q)) :
    kd ^ 2 - (kapw + q) ^ 2 = ku ^ 2 - kapw ^ 2 - w / s := by
  subst ekapw
  field_simp
  ring

end SpinFlipPairEnergiesInThe
